import Mathlib

/-!
# In-plane flexural modes of a thin ring

A free, thin, uniform elastic ring of radius R, section area A, second moment I, Young's modulus E and density ρ makes small bending vibrations in its plane. Its centreline does not stretch, so the outward radial displacement w and the tangential displacement v obey w = −∂v/∂θ. The polar angle θ is written th, and al is the angle through which a mode shape is turned. The number of wavelengths around the circumference is n, an integer n ≥ 2 for flexural modes; the theorems take any real n > 0. The ring's elastic and kinetic energies give the modal stiffness π(n² − 1)²·EI/R³ and modal mass π(1 + 1/n²)·ρAR, both referred to the radial amplitude and taken as given here. The coefficient cn = n²(n² − 1)²/(n² + 1) is the squared angular frequency in units of EI/(ρAR⁴).
-/

open Real

namespace InPlaneFlexuralModesOfA

/-- For n > 0, the modal stiffness π(n² − 1)², in units of EI/R³, divided by the modal mass π(1 + 1/n²), in units of ρAR, equals the coefficient cn = n²(n² − 1)²/(n² + 1). -/
theorem modal_stiffness_over_mass_eq_frequency_coefficient (n cn : ℝ) (hn : 0 < n) (ecn : cn = n ^ 2 * (n ^ 2 - 1) ^ 2 / (n ^ 2 + 1)) :
    π * (n ^ 2 - 1) ^ 2 / (π * (1 + 1 / n ^ 2)) = cn := by
  subst ecn
  field_simp

/-- For n > 0 and any orientation al, the shape of unit radial amplitude with v = −sin(n(th − al))/n and w = cos(n(th − al)) satisfies the no-stretch condition w = −∂v/∂θ at every angle th. -/
theorem rotated_mode_shape_is_inextensional (th al n : ℝ) (hn : 0 < n) :
    -deriv (fun th ↦ (-sin (n * (th - al))) / n) th = cos (n * (th - al)) := by
  have hder : HasDerivAt (fun th ↦ (-sin (n * (th - al))) / n) _ th :=
    (((hasDerivAt_id' _).sub_const al).const_mul n).sin.fun_neg.div_const n
  rw [hder.deriv]
  field_simp

end InPlaneFlexuralModesOfA
